import Mathlib

/-!
# Spherical Bessel identities for the dipolar hard-sphere fluid

In a fluid of hard spheres with central point dipoles, treated in the mean spherical approximation, the Fourier transform of the dipolar part of a correlation function contains spherical Bessel functions. The variable x > 0 is the dimensionless product of wavenumber and distance. The symbols b0, b1 and b2 are the values at x of the spherical Bessel functions j₀, j₁ and j₂, given by their explicit forms in sin x and cos x: j₀(x) = sin x/x, j₁(x) = sin x/x² − cos x/x and j₂(x) = (3/x³ − 1/x) sin x − 3 cos x/x². Where j₁ is differentiated, its explicit form is written out in place of b1.
-/

open Real

namespace SphericalBesselIdentitiesForTheDipolar

/-- For x > 0, the spherical Bessel functions satisfy j₀(x) − 3j₁(x)/x = −j₂(x). -/
theorem spherical_bessel_j0_sub_three_j1_div_eq_neg_j2 (x b0 b1 b2 : ℝ) (hx : 0 < x) (eb0 : b0 = sin x / x)
    (eb1 : b1 = sin x / x ^ 2 - cos x / x)
    (eb2 : b2 = (3 / x ^ 3 - 1 / x) * sin x - 3 * cos x / x ^ 2) :
    b0 - 3 * b1 / x = -b2 := by
  subst eb2 eb1 eb0
  ring

/-- For x > 0, the derivative of j₁(x)/x with respect to x is −j₂(x)/x. -/
theorem deriv_spherical_bessel_j1_div_eq_neg_j2_div (x b2 : ℝ) (hx : 0 < x) (eb2 : b2 = (3 / x ^ 3 - 1 / x) * sin x - 3 * cos x / x ^ 2) :
    deriv (fun x ↦ (sin x / x ^ 2 - cos x / x) / x) x = (-b2) / x := by
  subst eb2
  have hder : HasDerivAt (fun x ↦ (sin x / x ^ 2 - cos x / x) / x) _ x :=
    (((hasDerivAt_id' _).sin.fun_div ((hasDerivAt_id' _).fun_pow 2) (by positivity)).fun_sub ((hasDerivAt_id' _).cos.fun_div (hasDerivAt_id' _) (by positivity))).fun_div (hasDerivAt_id' _) (by positivity)
  rw [hder.deriv]
  field_simp
  ring

end SphericalBesselIdentitiesForTheDipolar
